import Mathlib

/-!
# Acoustic streaming in the viscous layer at a rigid wall

A Newtonian liquid of mean density ρ₀ and kinematic viscosity ν oscillates with small amplitude along a flat, rigid wall; x runs along it and y is the height. Outside a thin viscous layer of thickness dl = √(2ν/om) the velocity is U(x)·cos(ph), with angular frequency om and phase ph = om·t. The first-order velocity divergence is chi·U′·cos(ph), where U′ = dU/dx (chi = 0: incompressible flow; chi = 1: plane sound wave). For a standing sound wave with wavenumber kk and velocity amplitude Ua, U is Ux = Ua·cos(kk·x), and uE is the first-order tangential velocity in the layer. With eta = y/dl, Cc = exp(−eta)·cos(eta) and Ss = exp(−eta)·sin(eta). The second-order mean tangential velocity is (U·U′/om)·hh at a fixed point and (U·U′/om)·HH for a liquid particle. The formulas for uE, hh and HH are taken as given.
-/

open Real

namespace AcousticStreamingInTheViscousLayer

/-- For the standing sound wave with velocity Ua·cos(kk·x)·cos(ph) and pressure oscillation ρ₀·(om/kk)·Ua·sin(kk·x)·sin(ph), minus the pressure gradient divided by ρ₀ equals the time derivative of the velocity, written as om times the derivative in ph. -/
theorem standing_wave_satisfies_linear_momentum_balance (ph x om kk Ua : ℝ) (hph : 0 < ph) (hx : 0 < x) (hom : 0 < om) (hkk : 0 < kk)
    (hUa : 0 < Ua) :
    -deriv (fun x ↦ om / kk * Ua * sin (kk * x) * sin ph) x = om * deriv (fun ph ↦ Ua * cos (kk * x) * cos ph) ph := by
  have hder1 : HasDerivAt (fun x ↦ om / kk * Ua * sin (kk * x) * sin ph) _ x :=
    (((hasDerivAt_id' _).const_mul kk).sin.const_mul (om / kk * Ua)).mul_const (sin ph)
  have hder2 : HasDerivAt (fun ph ↦ Ua * cos (kk * x) * cos ph) _ ph :=
    (hasDerivAt_id' _).cos.const_mul (Ua * cos (kk * x))
  rw [hder1.deriv, hder2.deriv]
  field_simp

/-- The profile hh of the mean velocity at a fixed point is zero at the wall, eta = 0, for every chi. -/
theorem fixed_point_profile_vanishes_at_wall (chi : ℝ) :
    (-3) / 4 + exp ((-2) * 0) / 4 + exp (-0) * cos 0 / 2 + (2 - chi / 2) * (exp (-0) * sin 0) - (1 - chi) * 0 * (exp (-0) * cos 0 - exp (-0) * sin 0) / 2 = 0 := by
  norm_num

/-- For the standing sound wave, the tangential displacement (Ux/om)·((1 − Cc)·sin(ph) + Ss·cos(ph)) has as its time derivative the first-order velocity uE = Ux·((1 − Cc)·cos(ph) − Ss·sin(ph)), with Cc and Ss taken at eta = y/dl. -/
theorem displacement_rate_eq_first_order_velocity (ph x y om dl kk Ua Ux uE : ℝ) (hph : 0 < ph) (hx : 0 < x) (hy : 0 < y) (hom : 0 < om)
    (hdl : 0 < dl) (hkk : 0 < kk) (hUa : 0 < Ua) (eUx : Ux = Ua * cos (kk * x))
    (euE : uE = Ux * ((1 - exp (-(y / dl)) * cos (y / dl)) * cos ph - exp (-(y / dl)) * sin (y / dl) * sin ph)) :
    om * deriv (fun ph ↦ Ua * cos (kk * x) / om * ((1 - exp (-(y / dl)) * cos (y / dl)) * sin ph + exp (-(y / dl)) * sin (y / dl) * cos ph)) ph = uE := by
  subst euE eUx
  have hder : HasDerivAt (fun ph ↦ Ua * cos (kk * x) / om * ((1 - exp (-(y / dl)) * cos (y / dl)) * sin ph + exp (-(y / dl)) * sin (y / dl) * cos ph)) _ ph :=
    (((hasDerivAt_id' _).sin.const_mul (1 - exp (-(y / dl)) * cos (y / dl))).fun_add ((hasDerivAt_id' _).cos.const_mul (exp (-(y / dl)) * sin (y / dl)))).const_mul (Ua * cos (kk * x) / om)
  rw [hder.deriv]
  field_simp
  ring

/-- At every height eta > 0 and for every chi, the mean velocity profiles of a particle and at a fixed point differ by HH − hh = (exp(−2·eta) − Cc + (1 − chi)·eta·(Cc − Ss))/2. -/
theorem particle_profile_sub_fixed_point_profile (eta chi Cc Ss HH hh : ℝ) (heta : 0 < eta) (eCc : Cc = exp (-eta) * cos eta)
    (eSs : Ss = exp (-eta) * sin eta)
    (eHH : HH = (-3) / 4 + 3 * exp ((-2) * eta) / 4 + (2 - chi / 2) * Ss)
    (ehh : hh = (-3) / 4 + exp ((-2) * eta) / 4 + Cc / 2 + (2 - chi / 2) * Ss - (1 - chi) * eta * (Cc - Ss) / 2) :
    HH - hh = (exp ((-2) * eta) - Cc + (1 - chi) * eta * (Cc - Ss)) / 2 := by
  subst ehh eHH eSs eCc
  ring

/-- The derivative of the fixed-point profile hh with respect to eta is 1/2 at the wall, for every chi. -/
theorem fixed_point_profile_wall_slope_eq_half (chi : ℝ) :
    deriv (fun eta ↦ (-3) / 4 + exp ((-2) * eta) / 4 + exp (-eta) * cos eta / 2 + (2 - chi / 2) * (exp (-eta) * sin eta) - (1 - chi) * eta * (exp (-eta) * cos eta - exp (-eta) * sin eta) / 2) 0 = 1 / 2 := by
  have hder : HasDerivAt (fun eta ↦ (-3) / 4 + exp ((-2) * eta) / 4 + exp (-eta) * cos eta / 2 + (2 - chi / 2) * (exp (-eta) * sin eta) - (1 - chi) * eta * (exp (-eta) * cos eta - exp (-eta) * sin eta) / 2) _ 0 :=
    ((((((hasDerivAt_id' _).const_mul (-2)).exp.div_const 4).const_add ((-3) / 4)).fun_add (((hasDerivAt_id' _).fun_neg.exp.fun_mul (hasDerivAt_id' _).cos).div_const 2)).fun_add (((hasDerivAt_id' _).fun_neg.exp.fun_mul (hasDerivAt_id' _).sin).const_mul (2 - chi / 2))).fun_sub ((((hasDerivAt_id' _).const_mul (1 - chi)).fun_mul (((hasDerivAt_id' _).fun_neg.exp.fun_mul (hasDerivAt_id' _).cos).fun_sub ((hasDerivAt_id' _).fun_neg.exp.fun_mul (hasDerivAt_id' _).sin))).div_const 2)
  rw [hder.deriv]
  simp
  ring

end AcousticStreamingInTheViscousLayer
